import Mathlib

/-!
# Strain sharing in a flat Si/SiGe layer stack

A coherent Si/SiGe stack grown on Si along [001] is released, cut and relaxes while staying flat. Elasticity is linear, in-plane strains are uniform, and top and underside are traction-free.

A cubic layer has elastic constants ca = C₁₁, cb = C₁₂, cc = C₄₄ (ia, ib, ic if isotropic, with Young's modulus Y and Poisson ratio nu) and energy density Wd. Its elastic strains are u along [110] (length), w along [1-10] (width) and ez along [001]. In the cube axes, exx is each in-plane normal strain and exy the tensor shear strain. Qs and Ps are the in-plane stiffnesses at zero normal stress, direct and cross.

For Si and SiGe, h1, h2 are total thicknesses and B1, B2 biaxial moduli Qs + Ps. Q1, P1 belong to Si; r is the SiGe/Si stiffness ratio, f the misfit (a_SiGe − a_Si)/a_Si, share the Si strain with both in-plane directions free.
-/

open Real

namespace StrainSharingInAFlatSi

/-- The elastic energy density of a cubic layer, given in the cube axes, is rewritten in terms of the strains along [110], [1-10] and [001]. -/
theorem energy_density_in_length_and_width_strains (ca cb cc u w ez exx exy Wd : ℝ) (hca : 0 < ca) (hcb : 0 < cb) (hcc : 0 < cc)
    (eexx : exx = (u + w) / 2) (eexy : exy = (u - w) / 2)
    (eWd : Wd = ca * (2 * exx ^ 2 + ez ^ 2) / 2 + cb * (exx ^ 2 + 2 * exx * ez) + 2 * cc * exy ^ 2) :
    Wd = (ca + cb) * (u + w) ^ 2 / 4 + cc * (u - w) ^ 2 / 2 + ca * ez ^ 2 / 2 + cb * (u + w) * ez := by
  subst eWd eexy eexx
  ring

/-- With the normal strain set to ez = −C₁₂(u + w)/C₁₁, the derivative of the energy density with respect to the length strain u is Qs·u + Ps·w. -/
theorem length_stress_from_energy_density (ca cb cc u w Ps Qs : ℝ) (hca : 0 < ca) (hcb : 0 < cb) (hcc : 0 < cc)
    (ePs : Ps = (ca + cb) / 2 - cc - cb ^ 2 / ca)
    (eQs : Qs = (ca + cb) / 2 + cc - cb ^ 2 / ca) :
    deriv (fun u ↦ ca * (2 * ((u + w) / 2) ^ 2 + ((-cb) * (u + w) / ca) ^ 2) / 2 + cb * (((u + w) / 2) ^ 2 + 2 * ((u + w) / 2) * ((-cb) * (u + w) / ca)) + 2 * cc * ((u - w) / 2) ^ 2) u = Qs * u + Ps * w := by
  subst eQs ePs
  have hder : HasDerivAt (fun u ↦ ca * (2 * ((u + w) / 2) ^ 2 + ((-cb) * (u + w) / ca) ^ 2) / 2 + cb * (((u + w) / 2) ^ 2 + 2 * ((u + w) / 2) * ((-cb) * (u + w) / ca)) + 2 * cc * ((u - w) / 2) ^ 2) _ u :=
    (((((((((hasDerivAt_id' _).add_const w).div_const 2).fun_pow 2).const_mul 2).fun_add (((((hasDerivAt_id' _).add_const w).const_mul (-cb)).div_const ca).fun_pow 2)).const_mul ca).div_const 2).fun_add ((((((hasDerivAt_id' _).add_const w).div_const 2).fun_pow 2).fun_add (((((hasDerivAt_id' _).add_const w).div_const 2).const_mul 2).fun_mul ((((hasDerivAt_id' _).add_const w).const_mul (-cb)).div_const ca))).const_mul cb)).fun_add (((((hasDerivAt_id' _).sub_const w).div_const 2).fun_pow 2).const_mul (2 * cc))
  rw [hder.deriv]
  grind

/-- With the same normal strain inserted, the derivative of the energy density with respect to the width strain w is Ps·u + Qs·w. -/
theorem width_stress_from_energy_density (ca cb cc u w Ps Qs : ℝ) (hca : 0 < ca) (hcb : 0 < cb) (hcc : 0 < cc)
    (ePs : Ps = (ca + cb) / 2 - cc - cb ^ 2 / ca)
    (eQs : Qs = (ca + cb) / 2 + cc - cb ^ 2 / ca) :
    deriv (fun w ↦ ca * (2 * ((u + w) / 2) ^ 2 + ((-cb) * (u + w) / ca) ^ 2) / 2 + cb * (((u + w) / 2) ^ 2 + 2 * ((u + w) / 2) * ((-cb) * (u + w) / ca)) + 2 * cc * ((u - w) / 2) ^ 2) w = Ps * u + Qs * w := by
  subst eQs ePs
  have hder : HasDerivAt (fun w ↦ ca * (2 * ((u + w) / 2) ^ 2 + ((-cb) * (u + w) / ca) ^ 2) / 2 + cb * (((u + w) / 2) ^ 2 + 2 * ((u + w) / 2) * ((-cb) * (u + w) / ca)) + 2 * cc * ((u - w) / 2) ^ 2) _ w :=
    (((((((((hasDerivAt_id' _).const_add u).div_const 2).fun_pow 2).const_mul 2).fun_add (((((hasDerivAt_id' _).const_add u).const_mul (-cb)).div_const ca).fun_pow 2)).const_mul ca).div_const 2).fun_add ((((((hasDerivAt_id' _).const_add u).div_const 2).fun_pow 2).fun_add (((((hasDerivAt_id' _).const_add u).div_const 2).const_mul 2).fun_mul ((((hasDerivAt_id' _).const_add u).const_mul (-cb)).div_const ca))).const_mul cb)).fun_add (((((hasDerivAt_id' _).const_sub u).div_const 2).fun_pow 2).const_mul (2 * cc))
  rw [hder.deriv]
  grind

/-- For an isotropic layer, the direct in-plane stiffness Qs becomes Y/(1 − nu²). -/
theorem isotropic_direct_stiffness (Y nu ia ib ic : ℝ) (hY : 0 < Y) (hnu : 0 < nu) (hne : (1 + nu) * (1 - 2 * nu) ≠ 0)
    (hne1 : ia ≠ 0) (hne2 : 1 - nu ^ 2 ≠ 0)
    (eia : ia = Y * (1 - nu) / ((1 + nu) * (1 - 2 * nu)))
    (eib : ib = Y * nu / ((1 + nu) * (1 - 2 * nu))) (eic : ic = Y / (2 * (1 + nu))) :
    (ia + ib) / 2 + ic - ib ^ 2 / ia = Y / (1 - nu ^ 2) := by
  subst eic eib eia
  grind

/-- For an isotropic layer, the cross stiffness Ps becomes nu·Y/(1 − nu²). -/
theorem isotropic_cross_stiffness (Y nu ia ib ic : ℝ) (hY : 0 < Y) (hnu : 0 < nu) (hne : (1 + nu) * (1 - 2 * nu) ≠ 0)
    (hne1 : ia ≠ 0) (hne2 : 1 - nu ^ 2 ≠ 0)
    (eia : ia = Y * (1 - nu) / ((1 + nu) * (1 - 2 * nu)))
    (eib : ib = Y * nu / ((1 + nu) * (1 - 2 * nu))) (eic : ic = Y / (2 * (1 + nu))) :
    (ia + ib) / 2 - ic - ib ^ 2 / ia = nu * Y / (1 - nu ^ 2) := by
  subst eic eib eia
  grind

/-- If the SiGe stiffnesses are r times those of Si, the length strain from the force balance gives a length stress in the Si of r·f·h2·(Q1 + P1)/(h1 + r·h2), whatever the width strain w. -/
theorem si_length_stress_independent_of_width_strain (w Q1 P1 h1 h2 f r : ℝ) (hQ1 : 0 < Q1) (hP1 : 0 < P1) (hh1 : 0 < h1) (hh2 : 0 < h2)
    (hf : 0 < f) (hr : 0 < r) :
    Q1 * (((r * Q1 + r * P1) * f * h2 - (P1 * h1 + r * P1 * h2) * w) / (Q1 * h1 + r * Q1 * h2)) + P1 * w = r * f * h2 * (Q1 + P1) / (h1 + r * h2) := by
  field_simp
  ring

/-- When the Si has the strain of a stack free in length and width, the elastic energy per unit area of the stack is f²·B1·h1·B2·h2/(B1·h1 + B2·h2). -/
theorem elastic_energy_at_free_strain (h1 h2 f B1 B2 share : ℝ) (hh1 : 0 < h1) (hh2 : 0 < h2) (hf : 0 < f) (hB1 : 0 < B1)
    (hB2 : 0 < B2) (eshare : share = f * B2 * h2 / (B1 * h1 + B2 * h2)) :
    B1 * h1 * share ^ 2 + B2 * h2 * (share - f) ^ 2 = f ^ 2 * B1 * h1 * B2 * h2 / (B1 * h1 + B2 * h2) := by
  subst eshare
  field_simp
  ring

/-- At fixed Si thickness, the derivative of the Si strain in the free stack with respect to the total SiGe thickness h2 is f·B1·B2·h1/(B1·h1 + B2·h2)². -/
theorem deriv_free_strain_wrt_sige_thickness (h1 h2 f B1 B2 : ℝ) (hh1 : 0 < h1) (hh2 : 0 < h2) (hf : 0 < f) (hB1 : 0 < B1)
    (hB2 : 0 < B2) :
    deriv (fun h2 ↦ f * B2 * h2 / (B1 * h1 + B2 * h2)) h2 = f * B1 * B2 * h1 / (B1 * h1 + B2 * h2) ^ 2 := by
  have hder : HasDerivAt (fun h2 ↦ f * B2 * h2 / (B1 * h1 + B2 * h2)) _ h2 :=
    ((hasDerivAt_id' _).const_mul (f * B2)).fun_div (((hasDerivAt_id' _).const_mul B2).const_add (B1 * h1)) (by positivity)
  rw [hder.deriv]
  ring

end StrainSharingInAFlatSi
